import Mathlib

/-!
# Stability boundary and maximum available gain of a transistor with shunt feedback

A common-emitter bipolar transistor is modelled as a linear two-port with transconductance gₘ, current gain β, and a capacitance C_μ and feedback resistor R_F between base and collector. Series resistances, output conductance and transit delay are neglected. At angular frequency ω, put x = 1/(gₘR_F), w = ωC_μ/gₘ, p = 1/β, q = 1 + p and s = √q.

These results of the model are taken as given. For 0 < x < 1/(4q), the boundary of unconditional stability lies where w² equals wc2 = 4qx²(x + p)/(1 − 4qx); along it, x tends to 1/(4q) as w → ∞. On the boundary, the maximum available gain tends to the maximum stable gain G_c = (1 − (3 + 2p)x)/((1 + 2p)x). For w → 0 at fixed x ≠ 1, the maximum available gain tends to G₀ = (√(1 + p) − √(x + p))²/x.
-/

open Real

namespace StabilityBoundaryAndMaximumAvailableGain

/-- For x > 0, p > 0 and 4qx ≠ 1, with wc2 the expression for w² on the stability boundary, x² + wc2 = x²(1 + 2p)²/(1 − 4qx). -/
theorem x_sq_add_w_sq_on_stability_boundary (x p q wc2 : ℝ) (hx : 0 < x) (hp : 0 < p) (hne : 1 - 4 * q * x ≠ 0) (eq : q = 1 + p)
    (ewc2 : wc2 = 4 * q * x ^ 2 * (x + p) / (1 - 4 * q * x)) :
    x ^ 2 + wc2 = x ^ 2 * (1 + 2 * p) ^ 2 / (1 - 4 * q * x) := by
  subst ewc2 eq
  grind

/-- For p > 0, the expression for the boundary gain G_c equals 1 at x = 1/(4q), the high-frequency limit of x on the stability boundary. -/
theorem boundary_gain_eq_one_at_high_frequency_feedback_value (p q : ℝ) (hp : 0 < p) (eq : q = 1 + p) :
    (1 - (3 + 2 * p) * (1 / (4 * q))) / ((1 + 2 * p) * (1 / (4 * q))) = 1 := by
  subst eq
  field_simp
  ring

/-- For p > 0, the numerator (√(1 + p) − √(x + p))² of the low-frequency gain G₀ has logarithmic derivative −1/(√p (s − √p)) with respect to x at x = 0. -/
theorem log_deriv_of_x_mul_low_frequency_gain_at_zero_feedback (p q s : ℝ) (hp : 0 < p) (hne : (√(1 + p) - √(0 + p)) ^ 2 ≠ 0) (hne1 : √p * (s - √p) ≠ 0)
    (eq : q = 1 + p) (es : s = √q) :
    deriv (fun x ↦ (√(1 + p) - √(x + p)) ^ 2) 0 / (√(1 + p) - √(0 + p)) ^ 2 = (-1) / (√p * (s - √p)) := by
  subst es eq
  have hder : HasDerivAt (fun x ↦ (√(1 + p) - √(x + p)) ^ 2) _ 0 :=
    ((((hasDerivAt_id' _).add_const p).sqrt (by positivity)).const_sub (√(1 + p))).fun_pow 2
  rw [hder.deriv]
  grind

/-- For x > 0 and p = 0 (infinite current gain), the low-frequency gain G₀ equals (1/√x − 1)². -/
theorem low_frequency_gain_at_infinite_current_gain (x : ℝ) (hx : 0 < x) :
    (√(1 + 0) - √(x + 0)) ^ 2 / x = (1 / √x - 1) ^ 2 := by
  field_simp
  rw [Real.sq_sqrt (by positivity)]
  ring

/-- At fixed x > 0, the derivative of the low-frequency gain G₀ with respect to p = 1/β at p = 0 is −(1/√x − 1)²/√x. -/
theorem low_frequency_gain_deriv_in_p_at_infinite_current_gain (x : ℝ) (hx : 0 < x) :
    deriv (fun p ↦ (√(1 + p) - √(x + p)) ^ 2 / x) 0 = (-(1 / √x - 1) ^ 2) / √x := by
  have hder : HasDerivAt (fun p ↦ (√(1 + p) - √(x + p)) ^ 2 / x) _ 0 :=
    (((((hasDerivAt_id' _).const_add 1).sqrt (by positivity)).fun_sub (((hasDerivAt_id' _).const_add x).sqrt (by positivity))).fun_pow 2).div_const x
  rw [hder.deriv]
  grind

end StabilityBoundaryAndMaximumAvailableGain
